import Mathlib

/-!
# Upper bound on die yield from the mean and variance of the Poisson mean

The number of fatal defects on a die is Poisson distributed with a mean Λ ≥ 0 that varies randomly from die to die. Λ has mean m > 0 and variance v. A die is good if it has no fatal defect, so the yield is the expectation of exp(−Λ).

The upper bound on the yield is U = 1 − p + p·exp(−m/p) with p = m²/(m² + v). It belongs to the law in which Λ equals b = m/p = m + v/m with probability p and 0 with probability 1 − p. The bound comes from the quadratic 1 − cb·x + cg·x², where x is a value of Λ, −cb is the coefficient of x and cg that of x². The quadratic equals exp(−x) at x = 0 and touches it at x = b.
-/

open Real

namespace UpperBoundOnDieYieldFrom

/-- The quadratic 1 − cb·x + cg·x², with its coefficients written out in terms of b, takes the value exp(−b) at x = b. -/
theorem quadratic_eq_exp_neg_at_b (b : ℝ) (hb : 0 < b) :
    1 - (2 - (2 + b) * exp (-b)) / b * b + (1 - (1 + b) * exp (-b)) / b ^ 2 * b ^ 2 = exp (-b) := by
  field_simp
  ring

/-- The expectation of the quadratic for a Λ with mean m and second moment m·b, which is 1 − cb·m + cg·m·b, equals 1 − (m/b)·(1 − exp(−b)). -/
theorem mean_of_quadratic_eq_upper_bound (m b cb cg : ℝ) (hm : 0 < m) (hb : 0 < b) (ecb : cb = (2 - (2 + b) * exp (-b)) / b)
    (ecg : cg = (1 - (1 + b) * exp (-b)) / b ^ 2) :
    1 - cb * m + cg * m * b = 1 - m / b * (1 - exp (-b)) := by
  subst ecg ecb
  field_simp
  ring

/-- The derivative of U = 1 − p + p·exp(−m/p) with respect to p at fixed m is −1 + (1 + m/p)·exp(−m/p). -/
theorem deriv_upper_bound_wrt_p (m p : ℝ) (hm : 0 < m) (hp : 0 < p) :
    deriv (fun p ↦ 1 - p + p * exp ((-m) / p)) p = (-1) + (1 + m / p) * exp ((-m) / p) := by
  have hder : HasDerivAt (fun p ↦ 1 - p + p * exp ((-m) / p)) _ p :=
    ((hasDerivAt_id' _).const_sub 1).fun_add ((hasDerivAt_id' _).fun_mul ((hasDerivAt_const _ (-m)).fun_div (hasDerivAt_id' _) (by positivity)).exp)
  rw [hder.deriv]
  field_simp
  ring

/-- The derivative of the upper bound U with respect to the variance v at fixed m, taken at v = 0, is (1 − (1 + m)·exp(−m))/m². -/
theorem deriv_upper_bound_wrt_variance_at_zero (m : ℝ) (hm : 0 < m) (hne : m ^ 2 + 0 ≠ 0) :
    deriv (fun v ↦ 1 - m ^ 2 / (m ^ 2 + v) * (1 - exp ((-(m ^ 2 + v)) / m))) 0 = (1 - (1 + m) * exp (-m)) / m ^ 2 := by
  have hder : HasDerivAt (fun v ↦ 1 - m ^ 2 / (m ^ 2 + v) * (1 - exp ((-(m ^ 2 + v)) / m))) _ 0 :=
    (((hasDerivAt_const _ (m ^ 2)).fun_div ((hasDerivAt_id' _).const_add (m ^ 2)) (by positivity)).fun_mul ((((hasDerivAt_id' _).const_add (m ^ 2)).fun_neg.div_const m).exp.const_sub 1)).const_sub 1
  rw [hder.deriv]
  grind

end UpperBoundOnDieYieldFrom
